import Mathlib

/-!
# Dirac exchange and the gradient correction in a Thomas–Fermi atom

Consider a neutral, nonrelativistic atom of large nuclear charge in the Thomas–Fermi picture, in atomic units. Here k > 0 is the local Fermi momentum, the electron density is n = k³/(3π²), and an electron's potential energy V obeys Poisson's equation ∇²V = −4πn away from the nucleus. Exchange is assumed to be locally that of a uniform, unpolarized electron gas. Its density matrix per spin at separation s is γ = (k³/(2π²))·j₁(z)/z, where z = ks is the dimensionless separation. The spherical Bessel functions are j₀(z) = sin z/z and j₁(z) = sin z/z² − cos z/z; sj1 denotes j₁(z). The exchange energy per volume is −∫₀^∞ (γ²/s)·4πs² ds = −4π(k³/(2π²))²/k² · ∫₀^∞ j₁(z)²/z dz. The second-order gradient correction to the energy per volume consists of a divergence and the volume term k∇²V/(24π²).
-/

open Real

namespace DiracExchangeAndTheGradientCorrection

/-- For z > 0, the derivative of j₀(z)² + j₁(z)² with respect to z is −4j₁(z)²/z. -/
theorem deriv_sum_of_squares_spherical_bessel (z sj1 : ℝ) (hz : 0 < z) (esj1 : sj1 = sin z / z ^ 2 - cos z / z) :
    deriv (fun z ↦ (sin z / z) ^ 2 + (sin z / z ^ 2 - cos z / z) ^ 2) z = (-4) * sj1 ^ 2 / z := by
  subst esj1
  have hder : HasDerivAt (fun z ↦ (sin z / z) ^ 2 + (sin z / z ^ 2 - cos z / z) ^ 2) _ z :=
    (((hasDerivAt_id' _).sin.fun_div (hasDerivAt_id' _) (by positivity)).fun_pow 2).fun_add ((((hasDerivAt_id' _).sin.fun_div ((hasDerivAt_id' _).fun_pow 2) (by positivity)).fun_sub ((hasDerivAt_id' _).cos.fun_div (hasDerivAt_id' _) (by positivity))).fun_pow 2)
  rw [hder.deriv]
  grind

/-- The prefactor 4π(k³/(2π²))²/k² of the exchange integral, multiplied by the value 1/4 taken for ∫₀^∞ j₁(z)²/z dz, equals k⁴/(4π³), the magnitude of the Dirac exchange energy per volume. -/
theorem dirac_exchange_energy_density_magnitude (k : ℝ) (hk : 0 < k) :
    4 * π * (k ^ 3 / (2 * π ^ 2)) ^ 2 / k ^ 2 / 4 = k ^ 4 / (4 * π ^ 3) := by
  field_simp
  ring

/-- With ∇²V = −4πk³/(3π²) inserted from Poisson's equation, the volume term k∇²V/(24π²) of the gradient correction equals 2/9 of the Dirac exchange energy per volume, −k⁴/(4π³). -/
theorem gradient_volume_term_eq_two_ninths_dirac_exchange (k : ℝ) (hk : 0 < k) :
    k * ((-4) * π * k ^ 3 / (3 * π ^ 2)) / (24 * π ^ 2) = 2 / 9 * ((-k ^ 4) / (4 * π ^ 3)) := by
  field_simp
  ring

end DiracExchangeAndTheGradientCorrection
